# Alternating two orthogonal projectors in finite dimension converges to the projection onto their common range

Let \(P\) and \(Q\) be Hermitian idempotent complex matrices of the same finite size. For every vector \(x\), the sequence \((PQ)^m x\) converges, as \(m\to\infty\), to the orthogonal projection of \(x\) onto \(\operatorname{ran}P\cap\operatorname{ran}Q\). The error after \(m\) cycles is at most \(c^m\) times the initial error, where \(c<1\) depends on \(P\) and \(Q\) but not on \(x\).

In quantum mechanics, for a normalised state \(x\) in a finite-dimensional space and with no evolution between ideal measurements, \(\|(PQ)^m x\|^2\) is the probability that \(m\) rounds of testing \(Q\) and then \(P\) all answer "yes". It tends to the weight of \(x\) in the common subspace.

## Projectors and their common range

```lean
import Mathlib

open Filter Topology Matrix
open scoped InnerProductSpace

namespace AlternatingProjections

variable {E : Type*} [NormedAddCommGroup E] [InnerProductSpace ℂ E]
```

`E` is a complex vector space with an inner product, written `⟪x, y⟫_ℂ` in Lean and \(\langle x,y\rangle\) here. It is conjugate-linear in the first argument, as in Dirac notation. Finite dimension is not yet assumed.

```lean
/-- An orthogonal projector: a symmetric and idempotent linear operator. -/
structure IsProjector (P : E →ₗ[ℂ] E) : Prop where
  symm : ∀ x y, ⟪P x, y⟫_ℂ = ⟪x, P y⟫_ℂ
  idem : ∀ x, P (P x) = P x
```

`E →ₗ[ℂ] E` is the type of linear operators on `E`. `IsProjector P` says that \(\langle Px,y\rangle=\langle x,Py\rangle\) and \(P^2=P\). A theorem that takes `hP : IsProjector P` assumes these two properties, and its proof calls on them as `hP.symm` and `hP.idem`.

```lean
/-- The intersection of the ranges of two operators. -/
def commonRange (P Q : E →ₗ[ℂ] E) : Submodule ℂ E :=
  LinearMap.range P ⊓ LinearMap.range Q
```

A `Submodule` over ℂ is a subspace, and `⊓` is intersection. Write \(W=\operatorname{ran}P\cap\operatorname{ran}Q\) for `commonRange P Q`.

```lean
/-- A vector lies in both ranges exactly when both projectors leave it unchanged. -/
theorem mem_commonRange {P Q : E →ₗ[ℂ] E} (hP : IsProjector P) (hQ : IsProjector Q) (x : E) :
    x ∈ commonRange P Q ↔ P x = x ∧ Q x = x := by
  constructor
  · rintro ⟨⟨a, ha⟩, ⟨b, hb⟩⟩
    exact ⟨by rw [← ha, hP.idem], by rw [← hb, hQ.idem]⟩
  · rintro ⟨h1, h2⟩
    exact ⟨⟨x, h1⟩, ⟨x, h2⟩⟩
```

In words, \(x\in W\) if and only if \(Px=x\) and \(Qx=x\). If \(x=Pa\), then \(Px=P^2a=Pa=x\), and likewise for \(Q\). Conversely, \(x=Px\) exhibits \(x\) as an element of the range of \(P\). The two bullets in the proof are these two directions.

## Norm lost in one cycle

```lean
/-- Pythagoras: a projector splits the squared norm into a kept and a discarded part. -/
theorem norm_sq_split {P : E →ₗ[ℂ] E} (hP : IsProjector P) (x : E) :
    ‖x‖ ^ 2 = ‖P x‖ ^ 2 + ‖x - P x‖ ^ 2 := by
  have horth : ⟪P x, x - P x⟫_ℂ = 0 := by
    rw [inner_sub_right, hP.symm x x, hP.symm x (P x), hP.idem, sub_self]
  have h := norm_add_sq (𝕜 := ℂ) (P x) (x - P x)
  rw [horth, add_sub_cancel, map_zero, mul_zero, add_zero] at h
  exact h
```

This is Pythagoras for a projector. The kept and discarded parts are orthogonal:

\[
\langle Px,x-Px\rangle=\langle x,Px\rangle-\langle x,P^2x\rangle=0,
\qquad\text{so}\qquad
\|x\|^2=\|Px\|^2+\|x-Px\|^2 .
\]

The step `horth` is the first equation. Expanding \(\|Px+(x-Px)\|^2\) then gives the second.

```lean
/-- The orthogonal complement of the common range is invariant under one cycle `PQ`. -/
theorem cycle_mem_orthogonal {P Q : E →ₗ[ℂ] E} (hP : IsProjector P) (hQ : IsProjector Q)
    {x : E} (hx : x ∈ (commonRange P Q)ᗮ) : P (Q x) ∈ (commonRange P Q)ᗮ := by
  rw [Submodule.mem_orthogonal] at hx ⊢
  intro u hu
  obtain ⟨h1, h2⟩ := (mem_commonRange hP hQ u).1 hu
  rw [← hP.symm, h1, ← hQ.symm, h2]
  exact hx u hu
```

The superscript `ᗮ` denotes the orthogonal complement. If \(x\in W^\perp\), then \(PQx\in W^\perp\), because for every \(u\in W\)

\[
\langle u,PQx\rangle=\langle Pu,Qx\rangle=\langle u,Qx\rangle=\langle Qu,x\rangle=\langle u,x\rangle=0 .
\]

The rewriting line in the proof follows this chain.

```lean
variable [FiniteDimensional ℂ E]

/-- On the orthogonal complement of the common range, one cycle leaves every vector with at most `c`
times its norm, for a single `c < 1`. -/
theorem cycle_contraction {P Q : E →ₗ[ℂ] E} (hP : IsProjector P) (hQ : IsProjector Q) :
    ∃ c : ℝ, 0 ≤ c ∧ c < 1 ∧ ∀ x ∈ (commonRange P Q)ᗮ, ‖P (Q x)‖ ≤ c * ‖x‖ := by
  have : ProperSpace E := FiniteDimensional.proper ℂ E
  let s : Set E := Metric.sphere 0 1 ∩ ((commonRange P Q)ᗮ : Submodule ℂ E)
  have hs : IsCompact s :=
    (isCompact_sphere 0 1).inter_right (Submodule.closed_of_finiteDimensional _)
  have hunit : ∀ x ∈ (commonRange P Q)ᗮ, x ≠ 0 → ((‖x‖ : ℂ)⁻¹) • x ∈ s := by
    intro x hx h0
    refine ⟨?_, Submodule.smul_mem _ _ hx⟩
    rw [mem_sphere_zero_iff_norm]
    exact norm_smul_inv_norm h0
  by_cases hne : s.Nonempty
  · have hcont : Continuous fun x => ‖P (Q x)‖ :=
      (P ∘ₗ Q).continuous_of_finiteDimensional.norm
    obtain ⟨v, hv, hmax⟩ := hs.exists_isMaxOn hne hcont.continuousOn
    have hv1 : ‖v‖ = 1 := mem_sphere_zero_iff_norm.1 hv.1
    refine ⟨‖P (Q v)‖, norm_nonneg _, ?_, ?_⟩
    · -- without norm loss the maximiser would lie in the common range
      by_contra hlt
      have hge : 1 ≤ ‖P (Q v)‖ := not_lt.1 hlt
      have e1 := norm_sq_split hQ v
      have e2 := norm_sq_split hP (Q v)
      rw [hv1] at e1
      have z1 : ‖v - Q v‖ = 0 := by
        apply pow_eq_zero_iff (two_ne_zero) |>.1
        nlinarith [sq_nonneg ‖v - Q v‖, sq_nonneg ‖Q v - P (Q v)‖]
      have z2 : ‖Q v - P (Q v)‖ = 0 := by
        apply pow_eq_zero_iff (two_ne_zero) |>.1
        nlinarith [sq_nonneg ‖v - Q v‖, sq_nonneg ‖Q v - P (Q v)‖]
      have q : Q v = v := (sub_eq_zero.1 (norm_eq_zero.1 z1)).symm
      have p : P v = v := by
        have h := (sub_eq_zero.1 (norm_eq_zero.1 z2)).symm
        rwa [q] at h
      have h0 : ⟪v, v⟫_ℂ = 0 :=
        (Submodule.mem_orthogonal _ _).1 hv.2 v ((mem_commonRange hP hQ v).2 ⟨p, q⟩)
      rw [inner_self_eq_zero.1 h0, norm_zero] at hv1
      exact zero_ne_one hv1
    · intro x hx
      by_cases h0 : x = 0
      · simp [h0]
      · have h : ‖P (Q (((‖x‖ : ℂ)⁻¹) • x))‖ ≤ ‖P (Q v)‖ := hmax (hunit x hx h0)
        have hn : ‖((‖x‖ : ℂ)⁻¹)‖ = ‖x‖⁻¹ := by simp
        rw [map_smul, map_smul, norm_smul, hn, inv_mul_le_iff₀ (norm_pos_iff.2 h0)] at h
        linarith [mul_comm ‖x‖ ‖P (Q v)‖]
  · refine ⟨0, le_rfl, zero_lt_one, fun x hx => ?_⟩
    by_cases h0 : x = 0
    · simp [h0]
    · exact absurd ⟨_, hunit x hx h0⟩ hne
```

From here on `E` has finite dimension. The theorem gives a number \(c\) with \(0\le c<1\) and \(\|PQx\|\le c\|x\|\) for all \(x\in W^\perp\).

The set `s` is the unit sphere of \(W^\perp\). It is compact, so the continuous function \(\|PQx\|\) has a maximum on it, at some \(v\). Take \(c=\|PQv\|\). Applying Pythagoras first to \(Q\) and then to \(P\) gives

\[
1=\|v\|^2=\|PQv\|^2+\|v-Qv\|^2+\|Qv-PQv\|^2 .
\]

If \(c\ge1\), both losses vanish; these are `z1` and `z2`, obtained by the inequality tactic `nlinarith`. Hence \(Qv=v\) and then \(Pv=v\), so \(v\) lies in \(W\) as well as in \(W^\perp\). This forces \(\langle v,v\rangle=0\), which contradicts \(\|v\|=1\). For a general nonzero \(x\in W^\perp\), apply the maximum to \(x/\|x\|\) and multiply by \(\|x\|\). If `s` is empty, then \(W^\perp=\{0\}\) and \(c=0\) works.

The smallest case with a genuine angle is a pair of distinct lines in \(\mathbb C^2\), spanned by unit vectors \(u\) and \(w\) with \(|\langle u,w\rangle|=\cos\theta<1\). Here \(W=\{0\}\), and with \(P\) and \(Q\) projecting onto \(u\) and \(w\),

\[
\|PQx\|=|\langle u,w\rangle|\,|\langle w,x\rangle|\le\cos\theta\,\|x\| ,
\]

so \(c=\cos\theta\) serves, and \(x=w\) shows that no smaller constant does for a single cycle. After the first cycle the vector is a multiple of \(u\), and \(PQu=\cos^2\theta\,u\), so each later cycle multiplies it by \(\cos^2\theta\). As the lines close up, both factors approach 1 and convergence slows.

## Geometric convergence

```lean
/-- After `m` cycles the distance to the projection onto the common range is at most `c ^ m`
times the initial distance, with one `c < 1` for all starting vectors. -/
theorem geometric_convergence {P Q : E →ₗ[ℂ] E} (hP : IsProjector P) (hQ : IsProjector Q) :
    ∃ c : ℝ, 0 ≤ c ∧ c < 1 ∧ ∀ (x : E) (m : ℕ),
      ‖((P * Q) ^ m) x - (commonRange P Q).starProjection x‖
        ≤ c ^ m * ‖x - (commonRange P Q).starProjection x‖ := by
  obtain ⟨c, hc0, hc1, hc⟩ := cycle_contraction hP hQ
  refine ⟨c, hc0, hc1, fun x m => ?_⟩
  set p := (commonRange P Q).starProjection x with hp
  have hpm : p ∈ commonRange P Q := Submodule.starProjection_apply_mem _ x
  obtain ⟨h1, h2⟩ := (mem_commonRange hP hQ p).1 hpm
  -- the error stays in the orthogonal complement and shrinks in each cycle
  have key : ((P * Q) ^ m) x - p ∈ (commonRange P Q)ᗮ ∧
      ‖((P * Q) ^ m) x - p‖ ≤ c ^ m * ‖x - p‖ := by
    induction m with
    | zero =>
      rw [pow_zero, pow_zero, one_mul, Module.End.one_apply]
      exact ⟨Submodule.sub_starProjection_mem_orthogonal x, le_rfl⟩
    | succ m ih =>
      have e : ((P * Q) ^ (m + 1)) x - p = P (Q (((P * Q) ^ m) x - p)) := by
        rw [pow_succ', Module.End.mul_apply, Module.End.mul_apply, map_sub, map_sub, h2, h1]
      rw [e]
      refine ⟨cycle_mem_orthogonal hP hQ ih.1, (hc _ ih.1).trans ?_⟩
      calc c * ‖((P * Q) ^ m) x - p‖ ≤ c * (c ^ m * ‖x - p‖) :=
            mul_le_mul_of_nonneg_left ih.2 hc0
        _ = c ^ (m + 1) * ‖x - p‖ := by ring
  exact key.2
```

`starProjection` is Mathlib's orthogonal projection onto a subspace, regarded as a map from `E` to itself. Write \(p\) for the projection of \(x\) onto \(W\). The product `P * Q` of operators is composition, with \(Q\) acting first. The statement reads

\[
\|(PQ)^m x-p\|\le c^m\|x-p\| .
\]

Since `∃ c` precedes `∀ (x : E) (m : ℕ)`, one \(c\) covers all vectors and all cycle counts. The theorem supplies its existence, not a formula for it.

For the derivation, set \(e_m=(PQ)^m x-p\). The initial error \(e_0=x-p\) lies in \(W^\perp\). Because \(p\in W\), we have \(PQp=p\), and therefore

\[
e_{m+1}=PQ(PQ)^m x-PQp=PQ\,e_m .
\]

By the invariance of \(W^\perp\), every \(e_m\) stays there, and the contraction gives \(\|e_{m+1}\|\le c\|e_m\|\le c^{m+1}\|e_0\|\). The Lean induction `key` carries both facts together: membership in \(W^\perp\) and the bound.

## When one cycle is enough

```lean
/-- One cycle `PQ` equals the projection onto the common range exactly when the two
projectors commute. -/
theorem one_cycle_iff_commute {P Q : E →ₗ[ℂ] E} (hP : IsProjector P) (hQ : IsProjector Q) :
    (∀ x, P (Q x) = (commonRange P Q).starProjection x) ↔ ∀ x, P (Q x) = Q (P x) := by
  constructor
  · intro h x
    refine ext_inner_left ℂ fun v => ?_
    rw [h x, ← Submodule.inner_starProjection_left_eq_right, ← h v, hP.symm, hQ.symm]
  · intro h x
    set p := (commonRange P Q).starProjection x with hp
    have hpm : p ∈ commonRange P Q := Submodule.starProjection_apply_mem _ x
    obtain ⟨h1, h2⟩ := (mem_commonRange hP hQ p).1 hpm
    have hm : P (Q x) ∈ commonRange P Q :=
      (mem_commonRange hP hQ _).2 ⟨hP.idem _, by rw [h x, hQ.idem]⟩
    have ho : P (Q x) - p ∈ (commonRange P Q)ᗮ := by
      have h3 := cycle_mem_orthogonal hP hQ
        (Submodule.sub_starProjection_mem_orthogonal (K := commonRange P Q) x)
      rwa [← hp, map_sub, map_sub, h2, h1] at h3
    -- the difference is orthogonal to itself
    have h0 := (Submodule.mem_orthogonal _ _).1 ho _ (Submodule.sub_mem _ hm hpm)
    exact sub_eq_zero.1 (inner_self_eq_zero.1 h0)
```

A single cycle gives the projection onto \(W\) for every vector exactly when \(PQ=QP\).

Suppose first that \(PQ\) equals the projection onto \(W\), written \(\Pi\). Since \(\Pi\) is self-adjoint, for all \(v\) and \(x\)

\[
\langle v,PQx\rangle=\langle \Pi v,x\rangle=\langle PQv,x\rangle=\langle v,QPx\rangle ,
\]

so \(PQx=QPx\). Conversely, if the projectors commute, \(PQx\) is fixed by both and lies in \(W\). With \(p=\Pi x\), the difference \(PQx-p=PQ(x-p)\) then lies in both \(W\) and \(W^\perp\), so it is zero.

## From operators to matrices

```lean
variable {n : Type*} [Fintype n] [DecidableEq n]

/-- A complex matrix acting on Euclidean space by matrix-vector multiplication. -/
def matrixOp (A : Matrix n n ℂ) : EuclideanSpace ℂ n →ₗ[ℂ] EuclideanSpace ℂ n where
  toFun v := WithLp.toLp 2 (A *ᵥ v.ofLp)
  map_add' v w := by simp [Matrix.mulVec_add]
  map_smul' a v := by simp [Matrix.mulVec_smul]
```

`EuclideanSpace ℂ n` is the space of complex columns indexed by a finite set `n`, with the usual norm \(\sqrt{\sum_i|x_i|^2}\). `matrixOp A` is the operator \(v\mapsto Av\), and `*ᵥ` is matrix-vector multiplication. The conversions `toLp 2` and `ofLp` attach and remove the label that selects this norm.

```lean
omit [DecidableEq n] in
/-- A Hermitian idempotent matrix acts as an orthogonal projector. -/
theorem matrixOp_isProjector {A : Matrix n n ℂ} (hA : A.IsHermitian) (hA2 : A * A = A) :
    IsProjector (matrixOp A) where
  symm v w := by
    rw [EuclideanSpace.inner_eq_star_dotProduct, EuclideanSpace.inner_eq_star_dotProduct]
    change w.ofLp ⬝ᵥ star (A *ᵥ v.ofLp) = (A *ᵥ w.ofLp) ⬝ᵥ star v.ofLp
    rw [Matrix.star_mulVec, hA.eq, dotProduct_comm w.ofLp, ← Matrix.dotProduct_mulVec,
      dotProduct_comm (star v.ofLp)]
  idem v := by
    change WithLp.toLp 2 (A *ᵥ (A *ᵥ v.ofLp)) = WithLp.toLp 2 (A *ᵥ v.ofLp)
    rw [Matrix.mulVec_mulVec, hA2]
```

A Hermitian idempotent matrix meets the operator definition of a projector:

\[
\langle Av,w\rangle=v^\dagger A^\dagger w=v^\dagger Aw=\langle v,Aw\rangle,
\qquad A(Av)=A^2v=Av .
\]

```lean
/-- Von Neumann's alternating projection theorem in finite dimension: `(PQ)^m x` converges to
the orthogonal projection of `x` onto the intersection of the ranges of `P` and `Q`. -/
theorem von_neumann_alternating_projection {P Q : Matrix n n ℂ}
    (hP : P.IsHermitian) (hP2 : P * P = P) (hQ : Q.IsHermitian) (hQ2 : Q * Q = Q)
    (x : EuclideanSpace ℂ n) :
    Tendsto (fun m : ℕ => matrixOp ((P * Q) ^ m) x) atTop
      (𝓝 ((commonRange (matrixOp P) (matrixOp Q)).starProjection x)) := by
  have hpow : ∀ m : ℕ, matrixOp ((P * Q) ^ m) x = ((matrixOp P * matrixOp Q) ^ m) x := by
    intro m
    induction m with
    | zero => simp [matrixOp]
    | succ m ih =>
      rw [pow_succ', pow_succ', Module.End.mul_apply, Module.End.mul_apply, ← ih]
      simp [matrixOp, Matrix.mulVec_mulVec, Matrix.mul_assoc]
  obtain ⟨c, hc0, hc1, hc⟩ :=
    geometric_convergence (matrixOp_isProjector hP hP2) (matrixOp_isProjector hQ hQ2)
  rw [tendsto_iff_norm_sub_tendsto_zero]
  have hb : ∀ m : ℕ, ‖matrixOp ((P * Q) ^ m) x
      - (commonRange (matrixOp P) (matrixOp Q)).starProjection x‖
      ≤ c ^ m * ‖x - (commonRange (matrixOp P) (matrixOp Q)).starProjection x‖ := by
    intro m
    rw [hpow m]
    exact hc x m
  refine squeeze_zero (fun m => norm_nonneg _) hb ?_
  simpa using (tendsto_pow_atTop_nhds_zero_of_lt_one hc0 hc1).mul_const
    ‖x - (commonRange (matrixOp P) (matrixOp Q)).starProjection x‖
```

The hypotheses are \(P^\dagger=P\), \(P^2=P\) and the same for \(Q\). `Tendsto … atTop (𝓝 …)` says that the sequence converges to the stated vector as \(m\to\infty\).

The step `hpow` identifies powers of the matrix \(PQ\) with powers of the corresponding operator. The geometric bound then squeezes the error between zero and \(c^m\|x-p\|\), which tends to zero because \(0\le c<1\).

Von Neumann's theorem holds for closed subspaces of a Hilbert space of any dimension. The compactness argument restricts the present proof to finite dimension; in infinite dimension convergence persists, but a uniform \(c<1\) may fail to exist.

The argument by hand extends to a cycle \(P_1P_2\cdots P_k\) of several projectors: use Pythagoras once per factor, and replace \(W\) by the intersection of all the ranges.

## Two planes sharing a line

```lean
/-- The projector onto the first two coordinates of three-dimensional space. -/
def planeP : Matrix (Fin 3) (Fin 3) ℂ := !![1, 0, 0; 0, 1, 0; 0, 0, 0]
```

`Fin 3` labels the coordinates 0, 1, 2. This matrix keeps the first two and removes the third.

```lean
/-- The projector onto the plane spanned by `(1, 0, 0)` and `(0, 1, 1)`. -/
noncomputable def planeQ : Matrix (Fin 3) (Fin 3) ℂ :=
  !![1, 0, 0; 0, 1 / 2, 1 / 2; 0, 1 / 2, 1 / 2]
```

This matrix projects onto the plane with orthonormal basis \((1,0,0)\) and \((0,1,1)/\sqrt2\).

```lean
/-- The two plane projectors are Hermitian and idempotent, do not commute, and both fix the
vector `(1, 0, 0)`. -/
theorem planes_witness :
    (planeP.IsHermitian ∧ planeP * planeP = planeP) ∧
    (planeQ.IsHermitian ∧ planeQ * planeQ = planeQ) ∧
    planeP * planeQ ≠ planeQ * planeP ∧
    planeP *ᵥ ![1, 0, 0] = ![1, 0, 0] ∧ planeQ *ᵥ ![1, 0, 0] = ![1, 0, 0] := by
  refine ⟨⟨?_, ?_⟩, ⟨?_, ?_⟩, ?_, ?_, ?_⟩
  · ext i j
    fin_cases i <;> fin_cases j <;> simp [planeP]
  · ext i j
    fin_cases i <;> fin_cases j <;> simp [planeP, Matrix.mul_apply, Fin.sum_univ_succ]
  · ext i j
    fin_cases i <;> fin_cases j <;> simp [planeQ]
  · ext i j
    fin_cases i <;> fin_cases j <;> norm_num [planeQ, Matrix.mul_apply, Fin.sum_univ_succ]
  · intro h
    have h12 := congrFun (congrFun h 1) 2
    simp [planeP, planeQ, Matrix.mul_apply, Fin.sum_univ_succ] at h12
  · ext i
    fin_cases i <;> simp [planeP, Matrix.mulVec, dotProduct, Fin.sum_univ_succ]
  · ext i
    fin_cases i <;> simp [planeQ, Matrix.mulVec, dotProduct, Fin.sum_univ_succ]

end AlternatingProjections
```

The theorem confirms that both matrices are Hermitian and idempotent, that they do not commute, and that both fix \((1,0,0)\). The convergence theorem therefore applies to a pair with a nonzero common range for which one cycle does not suffice. The proof compares entries; the products differ in row 1, column 2, where \(PQ\) has \(1/2\) and \(QP\) has \(0\).

Direct multiplication shows the convergence for \(x=(x_0,x_1,x_2)\):

\[
(PQ)^m x=\left(x_0,\ \frac{x_1+x_2}{2^m},\ 0\right)\quad(m\ge1),
\]

which tends to \((x_0,0,0)\), the projection onto the shared line.

```lean
#print axioms AlternatingProjections.one_cycle_iff_commute
#print axioms AlternatingProjections.von_neumann_alternating_projection
```

```
'AlternatingProjections.one_cycle_iff_commute' depends on axioms: [propext, Classical.choice, Quot.sound]
'AlternatingProjections.von_neumann_alternating_projection' depends on axioms: [propext, Classical.choice, Quot.sound]
```
